import Mathlib

/-!
# Image sources for diffusion from a sphere on an inert plane

A sphere of radius r with a uniform surface concentration touches an inert plane, and a dissolved species diffuses steadily around it. Reflection in the plane replaces the plane by a second, equal sphere touching the first. The concentration field is built from point sources on the line through the two centres. A source of strength q contributes q/d to the normalised concentration at distance d.

The image rule is taken as a premise: a source q at distance d from a sphere's centre is cancelled on that sphere's surface by an image −q·r/d, placed at distance r²/d from the centre towards the source. Here the source lies in one sphere at distance r/k from the contact point, so d = r + r/k for the other sphere, and its strength has magnitude r/k. The number k is the source's place in the sequence 1, 2, 3, …; the theorems allow any positive real k.
-/

open Real

namespace ImageSourcesForDiffusionFromA

/-- The image given by the rule for a source at distance r/k beyond the contact point lies at distance r/(k + 1) from the contact point. -/
theorem image_distance_from_contact_point (r k : ℝ) (hr : 0 < r) (hk : 0 < k) :
    r - r ^ 2 / (r + r / k) = r / (k + 1) := by
  field_simp
  ring

/-- For a source of strength magnitude r/k at distance r + r/k from the sphere's centre, the image strength given by the rule has magnitude r/(k + 1). -/
theorem image_strength_magnitude (r k : ℝ) (hr : 0 < r) (hk : 0 < k) :
    r / k * r / (r + r / k) = r / (k + 1) := by
  field_simp

end ImageSourcesForDiffusionFromA
